import Mathlib

/-!
# Resizing an epitaxy reactor: flow similarity and gas-phase precursor loss

A reactor with steady laminar ideal-gas flow is resized at fixed temperatures, mixture and gravity. Ps is the pressure, Us the inlet velocity, Ls the reactor length; resizing by sf multiplies them by sf^(−3/2), √sf and sf, respectively. Ms is the mean molar mass, Rs the gas constant, Ts1 the inlet temperature, gs gravitational acceleration, and ep = (susceptor temperature − Ts1)/Ts1. At the inlet, rhoS = Ps·Ms/(Rs·Ts1) is the density, mus the viscosity and ks the first-order rate constant of gas-phase precursor loss; mus and ks are pressure-independent. The Reynolds, Grashof and Damköhler numbers are ReS = rhoS·Us·Ls/mus, GrS = gs·ep·rhoS²·Ls³/mus² and DaS = ks·Ls/Us.

In a stagnant isothermal layer of thickness δ above a perfectly absorbing wafer, eta is height divided by δ, and phi = δ√(k/D), with loss constant k and diffusivity D. The precursor mole fraction relative to its top value is sinh(phi·eta)/sinh(phi).
-/

open Real

namespace ResizingAnEpitaxyReactorFlowSimilarity

/-- The buoyancy coefficient gs·Ls/Us² of the scaled momentum balance equals GrS/(ep·ReS²). -/
theorem buoyancy_coefficient_eq_grashof_div_ep_reynolds_sq (Ps Us Ls Ms Rs Ts1 mus gs ep rhoS GrS ReS : ℝ) (hPs : 0 < Ps) (hUs : 0 < Us)
    (hLs : 0 < Ls) (hMs : 0 < Ms) (hRs : 0 < Rs) (hTs1 : 0 < Ts1) (hmus : 0 < mus)
    (hgs : 0 < gs) (hep : 0 < ep) (erhoS : rhoS = Ps * Ms / (Rs * Ts1))
    (eGrS : GrS = gs * ep * rhoS ^ 2 * Ls ^ 3 / mus ^ 2) (eReS : ReS = rhoS * Us * Ls / mus) :
    gs * Ls / Us ^ 2 = GrS / (ep * ReS ^ 2) := by
  subst eReS eGrS erhoS
  field_simp

/-- When the length is multiplied by sf and the pressure by sf^(−3/2), the scaling exponent of the Grashof number, sf times the derivative of its logarithm with respect to sf, is zero. -/
theorem grashof_scaling_exponent_eq_zero (Ps Ls sf Ms Rs Ts1 mus gs ep : ℝ) (hPs : 0 < Ps) (hLs : 0 < Ls) (hsf : 0 < sf)
    (hMs : 0 < Ms) (hRs : 0 < Rs) (hTs1 : 0 < Ts1) (hmus : 0 < mus) (hgs : 0 < gs)
    (hep : 0 < ep) :
    sf * deriv (fun sf ↦ log (gs * ep * (Ps * (1 / (√sf) ^ 3) * Ms / (Rs * Ts1)) ^ 2 * (Ls * sf) ^ 3 / mus ^ 2)) sf = 0 := by
  have hder : HasDerivAt (fun sf ↦ log (gs * ep * (Ps * (1 / (√sf) ^ 3) * Ms / (Rs * Ts1)) ^ 2 * (Ls * sf) ^ 3 / mus ^ 2)) _ sf :=
    (((((((((hasDerivAt_const _ 1).fun_div (((hasDerivAt_id' _).sqrt (by positivity)).fun_pow 3) (by positivity)).const_mul Ps).mul_const Ms).div_const (Rs * Ts1)).fun_pow 2).const_mul (gs * ep)).fun_mul (((hasDerivAt_id' _).const_mul Ls).fun_pow 3)).div_const (mus ^ 2)).log (by positivity)
  rw [hder.deriv]
  grind

/-- When the length is multiplied by sf, the pressure by sf^(−3/2) and the inlet velocity by √sf, the scaling exponent of the Reynolds number, sf times the derivative of its logarithm with respect to sf, is zero. -/
theorem reynolds_scaling_exponent_eq_zero (Ps Us Ls sf Ms Rs Ts1 mus : ℝ) (hPs : 0 < Ps) (hUs : 0 < Us) (hLs : 0 < Ls)
    (hsf : 0 < sf) (hMs : 0 < Ms) (hRs : 0 < Rs) (hTs1 : 0 < Ts1) (hmus : 0 < mus) :
    sf * deriv (fun sf ↦ log (Ps * (1 / (√sf) ^ 3) * Ms / (Rs * Ts1) * (Us * √sf) * (Ls * sf) / mus)) sf = 0 := by
  have hder : HasDerivAt (fun sf ↦ log (Ps * (1 / (√sf) ^ 3) * Ms / (Rs * Ts1) * (Us * √sf) * (Ls * sf) / mus)) _ sf :=
    ((((((((hasDerivAt_const _ 1).fun_div (((hasDerivAt_id' _).sqrt (by positivity)).fun_pow 3) (by positivity)).const_mul Ps).mul_const Ms).div_const (Rs * Ts1)).fun_mul (((hasDerivAt_id' _).sqrt (by positivity)).const_mul Us)).fun_mul ((hasDerivAt_id' _).const_mul Ls)).div_const mus).log (by positivity)
  rw [hder.deriv]
  grind

/-- When the length is multiplied by sf and the inlet velocity by √sf at fixed ks, the scaling exponent of the first-order Damköhler number, sf times the derivative of its logarithm with respect to sf, is 1/2. -/
theorem damkohler_scaling_exponent_eq_half (Us Ls sf ks : ℝ) (hUs : 0 < Us) (hLs : 0 < Ls) (hsf : 0 < sf) (hks : 0 < ks) :
    sf * deriv (fun sf ↦ log (ks * (Ls * sf) / (Us * √sf))) sf = 1 / 2 := by
  have hder : HasDerivAt (fun sf ↦ log (ks * (Ls * sf) / (Us * √sf))) _ sf :=
    ((((hasDerivAt_id' _).const_mul Ls).const_mul ks).fun_div (((hasDerivAt_id' _).sqrt (by positivity)).const_mul Us) (by positivity)).log (by positivity)
  rw [hder.deriv]
  field_simp
  rw [Real.sq_sqrt (by positivity)]
  ring

/-- The derivative of the relative mole fraction profile sinh(phi·eta)/sinh(phi) with respect to the scaled height eta equals phi/sinh(phi) at the wafer, eta = 0. -/
theorem stagnant_layer_profile_slope_at_wafer (phi : ℝ) (hphi : 0 < phi) :
    deriv (fun eta ↦ sinh (phi * eta) / sinh phi) 0 = phi / sinh phi := by
  have hder : HasDerivAt (fun eta ↦ sinh (phi * eta) / sinh phi) _ 0 :=
    ((hasDerivAt_id' _).const_mul phi).sinh.div_const (sinh phi)
  rw [hder.deriv]
  norm_num

end ResizingAnEpitaxyReactorFlowSimilarity
